import Mathlib

/-!
# Stacking faults in silicon during oxidation with chlorine

Silicon is oxidised at constant temperature in a chlorine-containing ambient. The oxide thickness at time t is √(b·t), with parabolic constant b. The oxide contains n silicon atoms per unit volume, and f self-interstitials are injected per silicon atom oxidised. Per unit interface area, chlorine removes interstitials at the constant flux j, and the interface removes them at the net flux kk·(C − cc), where C is their concentration at the interface, cc its equilibrium value and kk a constant velocity. Injection balances removal; storage at the interface and flux into the bulk are neglected. Stacking faults neither grow nor shrink at C = cc·(1 + v). The total removal flux is then lam = j + kk·cc·v, and ts = b·(f·n)²/(4·lam²) is the time at which the faults pass from growth to shrinkage.
-/

open Real

namespace StackingFaultsInSiliconDuringOxidation

/-- For oxide thickness √(b·t), the growth rate at any time t > 0 is b divided by twice the thickness. -/
theorem deriv_oxide_thickness_parabolic_law (b t : ℝ) (hb : 0 < b) (ht : 0 < t) :
    deriv (fun t ↦ √(b * t)) t = b / (2 * √(b * t)) := by
  have hder : HasDerivAt (fun t ↦ √(b * t)) _ t :=
    ((hasDerivAt_id' _).const_mul b).sqrt (by positivity)
  rw [hder.deriv]
  ring

/-- With the onset time of fault shrinkage given by ts = b·(f·n)²/(4·lam²), the ratio of ts to its value without interstitial removal by chlorine is 1/(1 + j/(kk·cc·v))². -/
theorem shrinkage_onset_time_ratio_with_and_without_removal_by_chlorine (b f n j kk cc v lam ts : ℝ) (hb : 0 < b) (hf : 0 < f) (hn : 0 < n) (hj : 0 < j)
    (hkk : 0 < kk) (hcc : 0 < cc) (hv : 0 < v)
    (hne : b * (f * n) ^ 2 / (4 * (0 + kk * cc * v) ^ 2) ≠ 0)
    (hne1 : 4 * (0 + kk * cc * v) ^ 2 ≠ 0) (elam : lam = j + kk * cc * v)
    (ets : ts = b * (f * n) ^ 2 / (4 * lam ^ 2)) :
    ts / (b * (f * n) ^ 2 / (4 * (0 + kk * cc * v) ^ 2)) = 1 / (1 + j / (kk * cc * v)) ^ 2 := by
  subst ets elam
  field_simp
  ring

end StackingFaultsInSiliconDuringOxidation
